import Mathlib

/-!
# Mean diffusive escape time from a linearly tapered hole

A dilute solute, initially uniform, diffuses with constant coefficient D out of liquid at rest in a tapered circular hole of depth H. Wall and bottom do not pass, bind or release solute; the mouth is held at zero concentration. At height z above the bottom the radius is r = a + s·z, with bottom radius a, mouth radius b and wall slope s = (b − a)/H. Theorems containing s assume s > 0. Further, lam = a/b, and rho is the distance from the axis. A = πr² is the cross-sectional area, U the volume below z, and V the total volume. In the slender model the concentration is uniform over each cross-section. Then θ, its time integral divided by its initial value, obeys −D·A·dθ/dz = U, and the mean escape time is T = (1/V)∫₀ᴴ U²/(D·A) dz.
-/

open Real

namespace MeanDiffusiveEscapeTimeFromA

/-- The derivative with respect to z of the volume U = π((a + s·z)³ − a³)/(3s) below height z is the cross-sectional area π(a + s·z)². -/
theorem deriv_volume_below_eq_cross_section (z a s : ℝ) (hz : 0 < z) (ha : 0 < a) (hs : 0 < s) :
    deriv (fun z ↦ π * ((a + s * z) ^ 3 - a ^ 3) / (3 * s)) z = π * (a + s * z) ^ 2 := by
  have hder : HasDerivAt (fun z ↦ π * ((a + s * z) ^ 3 - a ^ 3) / (3 * s)) _ z :=
    ((((((hasDerivAt_id' _).const_mul s).const_add a).fun_pow 3).sub_const (a ^ 3)).const_mul π).div_const (3 * s)
  rw [hder.deriv]
  field_simp
  ring

/-- With r = a + s·z, the profile θ = ((b² − r²)/2 + a³(1/b − 1/r))/(3Ds²) satisfies the time-integrated solute balance −D·A·dθ/dz = U of the tapered hole. -/
theorem time_integrated_concentration_satisfies_flux_balance (z D a b s : ℝ) (hz : 0 < z) (hD : 0 < D) (ha : 0 < a) (hb : 0 < b) (hs : 0 < s) :
    (-D) * π * (a + s * z) ^ 2 * deriv (fun z ↦ ((b ^ 2 - (a + s * z) ^ 2) / 2 + a ^ 3 * (1 / b - 1 / (a + s * z))) / (3 * D * s ^ 2)) z = π * ((a + s * z) ^ 3 - a ^ 3) / (3 * s) := by
  have hder : HasDerivAt (fun z ↦ ((b ^ 2 - (a + s * z) ^ 2) / 2 + a ^ 3 * (1 / b - 1 / (a + s * z))) / (3 * D * s ^ 2)) _ z :=
    (((((((hasDerivAt_id' _).const_mul s).const_add a).fun_pow 2).const_sub (b ^ 2)).div_const 2).fun_add ((((hasDerivAt_const _ 1).fun_div (((hasDerivAt_id' _).const_mul s).const_add a) (by positivity)).const_sub (1 / b)).const_mul (a ^ 3))).div_const (3 * D * s ^ 2)
  rw [hder.deriv]
  field_simp
  ring

/-- The integrand U²/(V·D·A·s) of the mean escape time, where the factor 1/s comes from dz = dr/s, equals (r⁴ − 2a³r + a⁶/r²)/(3Ds²(b³ − a³)). -/
theorem escape_time_integrand_in_terms_of_radius (D a b r s : ℝ) (hD : 0 < D) (ha : 0 < a) (hb : 0 < b) (hr : 0 < r) (hs : 0 < s)
    (hne : π * (b ^ 3 - a ^ 3) ≠ 0) (hne1 : 3 * D * s ^ 2 * (b ^ 3 - a ^ 3) ≠ 0) :
    3 * s / (π * (b ^ 3 - a ^ 3)) * (π * (r ^ 3 - a ^ 3) / (3 * s)) ^ 2 / (D * π * r ^ 2 * s) = (r ^ 4 - 2 * a ^ 3 * r + a ^ 6 / r ^ 2) / (3 * D * s ^ 2 * (b ^ 3 - a ^ 3)) := by
  field_simp
  ring

/-- For a = lam·b, the expression b⁵/5 − a³b² + 9a⁵/5 − a⁶/b in the numerator of the mean escape time equals (b⁵/5)(1 − 5·lam³ + 9·lam⁵ − 5·lam⁶). -/
theorem escape_time_numerator_in_terms_of_radius_ratio (b lam : ℝ) (hb : 0 < b) (hlam : 0 < lam) :
    b ^ 5 / 5 - (lam * b) ^ 3 * b ^ 2 + 9 * (lam * b) ^ 5 / 5 - (lam * b) ^ 6 / b = b ^ 5 / 5 * (1 - 5 * lam ^ 3 + 9 * lam ^ 5 - 5 * lam ^ 6) := by
  field_simp

/-- For a = lam·b and s = (b − a)/H, the geometric factor s²(b³ − a³) in the denominator of the mean escape time equals (b⁵/H²)(1 − lam)³(1 + lam + lam²). -/
theorem escape_time_denominator_in_terms_of_radius_ratio (H b lam : ℝ) (hH : 0 < H) (hb : 0 < b) (hlam : 0 < lam) :
    ((b - lam * b) / H) ^ 2 * (b ^ 3 - (lam * b) ^ 3) = b ^ 5 / H ^ 2 * (1 - lam) ^ 3 * (1 + lam + lam ^ 2) := by
  ring

/-- The polynomial 1 − 5·lam³ + 9·lam⁵ − 5·lam⁶ in the numerator of the mean escape time factors as (1 − lam)³(1 + 3·lam + 6·lam² + 5·lam³). -/
theorem escape_time_numerator_factorization (lam : ℝ) (hlam : 0 < lam) :
    1 - 5 * lam ^ 3 + 9 * lam ^ 5 - 5 * lam ^ 6 = (1 - lam) ^ 3 * (1 + 3 * lam + 6 * lam ^ 2 + 5 * lam ^ 3) := by
  ring

/-- In the tapered hole, the vector field with axial component J_z = U/A and radial component J_rho = (s·rho/r)·U/A has divergence one in cylindrical coordinates: ∂J_z/∂z + (1/rho)·∂(rho·J_rho)/∂rho = 1 for z > 0 and rho > 0. -/
theorem trial_flux_divergence_eq_one (z a s rho : ℝ) (hz : 0 < z) (ha : 0 < a) (hs : 0 < s) (hrho : 0 < rho) :
    deriv (fun z ↦ ((a + s * z) ^ 3 - a ^ 3) / (3 * s * (a + s * z) ^ 2)) z + deriv (fun rho ↦ rho * (s * rho / (a + s * z)) * ((a + s * z) ^ 3 - a ^ 3) / (3 * s * (a + s * z) ^ 2)) rho / rho = 1 := by
  have hder1 : HasDerivAt (fun z ↦ ((a + s * z) ^ 3 - a ^ 3) / (3 * s * (a + s * z) ^ 2)) _ z :=
    (((((hasDerivAt_id' _).const_mul s).const_add a).fun_pow 3).sub_const (a ^ 3)).fun_div (((((hasDerivAt_id' _).const_mul s).const_add a).fun_pow 2).const_mul (3 * s)) (by positivity)
  have hder2 : HasDerivAt (fun rho ↦ rho * (s * rho / (a + s * z)) * ((a + s * z) ^ 3 - a ^ 3) / (3 * s * (a + s * z) ^ 2)) _ rho :=
    (((hasDerivAt_id' _).fun_mul (((hasDerivAt_id' _).const_mul s).div_const (a + s * z))).mul_const ((a + s * z) ^ 3 - a ^ 3)).div_const (3 * s * (a + s * z) ^ 2)
  rw [hder1.deriv, hder2.deriv]
  field_simp
  ring

end MeanDiffusiveEscapeTimeFromA
